import Mathlib

/-!
# Immersion plating: mass change and errors in the valences

In immersion plating, metal M deposits using electrons from the dissolving substrate S. Assume no power supply, stored charge or side reactions, and pure, compact, non-alloying solids with constant molar volumes VM, VS and molar masses wM, wS. The amount deposited is nM moles, and rr is the number of S atoms dissolved per M atom deposited, so the mass gain is nM·(wM − rr·wS). Each deposited atom takes up zM electrons and each dissolved atom releases zS. Charge balance gives the ratio of mean consumed depth to mean deposit thickness, over the same area, as zM·VS/(zS·VM). The theorems take these expressions as given. The symbols zMp and zSp are possibly wrong valences used in place of zM and zS. For a copper substrate, ph is the share of dissolved atoms leaving as Cu(II), the rest leaving as Cu(I).
-/

open Real

namespace ImmersionPlatingMassChangeAndErrors

/-- Subtracting the mass gain nM·(wM − rr·wS) from the deposited mass nM·wM and dividing by nM·wS returns rr, the number of substrate atoms dissolved per atom deposited. -/
theorem atom_ratio_recovered_from_mass_change (wM wS nM rr : ℝ) (hwM : 0 < wM) (hwS : 0 < wS) (hnM : 0 < nM) (hrr : 0 < rr) :
    (nM * wM - nM * (wM - rr * wS)) / (nM * wS) = rr := by
  field_simp
  ring

/-- The depth-to-thickness ratio calculated with the valences zMp and zSp, divided by the ratio with the true valences zM and zS, equals (zMp/zM)·(zS/zSp). The molar volumes cancel. -/
theorem depth_error_factor_depends_only_on_valences (zM zS zMp zSp VM VS : ℝ) (hzM : 0 < zM) (hzS : 0 < zS) (hzMp : 0 < zMp) (hzSp : 0 < zSp)
    (hVM : 0 < VM) (hVS : 0 < VS) :
    zMp * VS / (zSp * VM) / (zM * VS / (zS * VM)) = zMp / zM * (zS / zSp) := by
  field_simp

/-- If a share ph of the dissolved copper leaves with valence 2 and the share 1 − ph with valence 1, the mean valence is 1 + ph. -/
theorem mean_copper_valence_eq_one_add_divalent_share (ph : ℝ) (hph : 0 < ph) :
    1 - ph + 2 * ph = 1 + ph := by
  ring

end ImmersionPlatingMassChangeAndErrors
